import Mathlib

/-!
# Fluorine atoms in a chamber during oxygen cleaning of a fluorocarbon film

An oxygen discharge removes a uniform film of carbon and fluorine at a constant rate, and all its fluorine enters the chamber as atoms. The gas is well mixed, and fluorine atoms are lost only through the pump and at the wall.

q is the number of fluorine atoms released per unit time, sp the pumping speed, vol the chamber volume and t the time since the release began, with no fluorine in the chamber at t = 0. The wall removes w atoms per unit time and unit density, with w = gam·vs·aws/4. Here gam is the probability that an atom is lost when it strikes the wall, vs the mean speed of the fluorine atoms and aws the wall area without the film.

In the film, xs is the number of fluorine atoms per carbon atom, r the mass density, and mcs and mfs are the masses of a carbon and a fluorine atom.
-/

open Real

namespace FluorineAtomsInAChamberDuring

/-- The fluorine atom density q/(sp + w) · (1 − exp(−(sp + w)t/vol)) satisfies the particle balance: vol times its time derivative equals the release rate minus the losses to pump and wall. -/
theorem fluorine_density_satisfies_balance (t q sp w vol : ℝ) (ht : 0 < t) (hq : 0 < q) (hsp : 0 < sp) (hw : 0 < w) (hvol : 0 < vol) :
    vol * deriv (fun t ↦ q / (sp + w) * (1 - exp ((-(sp + w)) * t / vol))) t = q - (sp + w) * q / (sp + w) * (1 - exp ((-(sp + w)) * t / vol)) := by
  have hder : HasDerivAt (fun t ↦ q / (sp + w) * (1 - exp ((-(sp + w)) * t / vol))) _ t :=
    ((((hasDerivAt_id' _).const_mul (-(sp + w))).div_const vol).exp.const_sub 1).const_mul (q / (sp + w))
  rw [hder.deriv]
  field_simp
  ring

/-- The logarithmic derivative of the steady fluorine atom density with respect to the wall loss probability, d ln(density)/d ln(gam), is minus the wall's share of the total loss. -/
theorem log_sensitivity_of_steady_density_to_wall_loss_probability (q sp gam vs aws : ℝ) (hq : 0 < q) (hsp : 0 < sp) (hgam : 0 < gam) (hvs : 0 < vs)
    (haws : 0 < aws) :
    gam * deriv (fun gam ↦ log (q / (sp + gam * vs * aws / 4))) gam = (-(gam * vs * aws / 4)) / (sp + gam * vs * aws / 4) := by
  have hder : HasDerivAt (fun gam ↦ log (q / (sp + gam * vs * aws / 4))) _ gam :=
    ((hasDerivAt_const _ q).fun_div (((((hasDerivAt_id' _).mul_const vs).mul_const aws).div_const 4).const_add sp) (by positivity)).log (by positivity)
  rw [hder.deriv]
  field_simp
  ring

/-- The logarithmic derivative of the steady fluorine atom density with respect to the pumping speed, d ln(density)/d ln(sp), is minus the pump's share of the total loss. -/
theorem log_sensitivity_of_steady_density_to_pumping_speed (q sp gam vs aws : ℝ) (hq : 0 < q) (hsp : 0 < sp) (hgam : 0 < gam) (hvs : 0 < vs)
    (haws : 0 < aws) :
    sp * deriv (fun sp ↦ log (q / (sp + gam * vs * aws / 4))) sp = (-sp) / (sp + gam * vs * aws / 4) := by
  have hder : HasDerivAt (fun sp ↦ log (q / (sp + gam * vs * aws / 4))) _ sp :=
    ((hasDerivAt_const _ q).fun_div ((hasDerivAt_id' _).add_const (gam * vs * aws / 4)) (by positivity)).log (by positivity)
  rw [hder.deriv]
  field_simp
  ring

/-- At fixed mass density of the film, the logarithmic derivative of its number of fluorine atoms per volume with respect to the fluorine-to-carbon ratio xs equals the mass fraction of carbon in the film. -/
theorem log_sensitivity_of_film_fluorine_density_to_composition (xs r mcs mfs : ℝ) (hxs : 0 < xs) (hr : 0 < r) (hmcs : 0 < mcs) (hmfs : 0 < mfs) :
    xs * deriv (fun xs ↦ log (xs * r / (mcs + xs * mfs))) xs = mcs / (mcs + xs * mfs) := by
  have hder : HasDerivAt (fun xs ↦ log (xs * r / (mcs + xs * mfs))) _ xs :=
    (((hasDerivAt_id' _).mul_const r).fun_div (((hasDerivAt_id' _).mul_const mfs).const_add mcs) (by positivity)).log (by positivity)
  rw [hder.deriv]
  field_simp
  ring

end FluorineAtomsInAChamberDuring
